import Mathlib

/-!
# Carbon and oxide limits for a metal in CO and CO₂

An ideal gas containing CO and CO₂ is in contact with a metal that can form one pure oxide. The gas may also deposit pure carbon by 2 CO = C + CO₂. The sum of the partial pressures of CO and CO₂ is p, and k is the value of p(CO₂)/p(CO)² at equilibrium with solid carbon. The symbol s is a ratio p(CO₂)/p(CO): in the first theorem that of the gas, in the others its value at metal–oxide equilibrium. The gas can be undersaturated with respect to both carbon and oxide only if p is below the limiting pressure s(1 + s)/k, with s the metal–oxide value.
-/

open Real

namespace CarbonAndOxideLimitsForA

/-- The carbon activity k·p(CO)²/p(CO₂), with the partial pressures p/(1 + s) and s·p/(1 + s), equals k·p/(s(1 + s)). -/
theorem carbon_activity_eq_of_pressure_and_ratio (s k p : ℝ) (hs : 0 < s) (hk : 0 < k) (hp : 0 < p) :
    k * (p / (1 + s)) ^ 2 / (s * p / (1 + s)) = k * p / (s * (1 + s)) := by
  field_simp

/-- The product s(1 + s), which is k times the limiting pressure, has the derivative 1 + 2s with respect to s. -/
theorem deriv_scaled_limiting_pressure (s : ℝ) (hs : 0 < s) :
    deriv (fun s ↦ s * (1 + s)) s = 1 + 2 * s := by
  have hder : HasDerivAt (fun s ↦ s * (1 + s)) _ s :=
    (hasDerivAt_id' _).fun_mul ((hasDerivAt_id' _).const_add 1)
  rw [hder.deriv]
  ring

/-- Halving the metal–oxide equilibrium ratio s at fixed k multiplies the limiting pressure by (1 + s/2)/(2(1 + s)). -/
theorem limiting_pressure_factor_of_halved_ratio (s : ℝ) (hs : 0 < s) :
    s / 2 * (1 + s / 2) / (s * (1 + s)) = (1 + s / 2) / (2 * (1 + s)) := by
  field_simp

/-- At fixed k, the derivative of the logarithm of the limiting pressure with respect to s, multiplied by s, is (1 + 2s)/(1 + s). -/
theorem log_sensitivity_of_limiting_pressure (s : ℝ) (hs : 0 < s) :
    s * deriv (fun s ↦ log (s * (1 + s))) s = (1 + 2 * s) / (1 + s) := by
  have hder : HasDerivAt (fun s ↦ log (s * (1 + s))) _ s :=
    ((hasDerivAt_id' _).fun_mul ((hasDerivAt_id' _).const_add 1)).log (by positivity)
  rw [hder.deriv]
  field_simp
  ring

end CarbonAndOxideLimitsForA
